import Mathlib

/-!
# Valley populations and mobility in a thermally strained (001) semiconductor film

A (001) semiconductor film with normal z has six conduction-band valleys on the cube axes. In-plane strain splits the ±x and ±y valleys from the ±z pair by an energy D, with ±z lower in tension and higher in compression. Electrons are nondegenerate, valleys are parabolic with strain-independent masses, and one constant relaxation time applies, so the mobility along x is proportional to the mean inverse mass along x.

In the theorems, m1 is the transverse mass, m2 the longitudinal mass, and y the fraction of electrons in the ±x valleys, which have mass m2 along x; the others have m1. The Boltzmann factor u is exp(−|D|/k_BT). The operating temperature T is written t, and tg is the growth temperature. With constant thermal expansion mismatch, elastic constants and deformation potential, D is proportional to tg − t, so D/k_BT is proportional to (tg − t)/t.
-/

open Real

namespace ValleyPopulationsAndMobilityInA

/-- With a fraction y of the electrons having mass m2 along x and the rest having mass m1, the mean inverse mass equals 1/m1 times the factor 1 − (1 − m1/m2) y. -/
theorem mean_inverse_mass_along_x (m1 m2 y : ℝ) (hm1 : 0 < m1) (hm2 : 0 < m2) (hy : 0 < y) :
    (1 - y) / m1 + y / m2 = (1 - (1 - m1 / m2) * y) / m1 := by
  field_simp
  ring

/-- The unstrained fraction 1/3 of electrons in the ±x valleys, minus their fraction u/(1 + 2u) in tension, equals (1 − u)/[3(1 + 2u)]. -/
theorem x_valley_fraction_deficit_in_tension (u : ℝ) (hu : 0 < u) :
    1 / 3 - u / (1 + 2 * u) = (1 - u) / (3 * (1 + 2 * u)) := by
  field_simp
  ring

/-- The fraction 1/(2 + u) of electrons in the ±x valleys in compression, minus the unstrained fraction 1/3, equals (1 − u)/[3(2 + u)]. -/
theorem x_valley_fraction_excess_in_compression (u : ℝ) (hu : 0 < u) :
    1 / (2 + u) - 1 / 3 = (1 - u) / (3 * (2 + u)) := by
  field_simp
  ring

/-- For positive temperatures t ≠ tg, the logarithmic derivative with respect to t of (tg − t)/t, the temperature-dependent factor of D/k_BT, is −1/(tg − t) − 1/t. -/
theorem log_slope_of_splitting_over_thermal_energy (t tg : ℝ) (ht : 0 < t) (htg : 0 < tg) (hne : tg - t ≠ 0) :
    deriv (fun t ↦ log ((tg - t) / t)) t = (-1) / (tg - t) - 1 / t := by
  have hder : HasDerivAt (fun t ↦ log ((tg - t) / t)) _ t :=
    (((hasDerivAt_id' _).const_sub tg).fun_div (hasDerivAt_id' _) (by positivity)).log (by positivity)
  rw [hder.deriv]
  field_simp

end ValleyPopulationsAndMobilityInA
